import Mathlib

/-!
# Energy distribution of atoms sputtered through a planar surface barrier

An ion beam sets off a linear collision cascade in a random monatomic target, and some target atoms leave through the surface. Slow atoms inside move isotropically, and their path length per unit energy is taken as proportional to 1/(energy)². A planar barrier removes the energy u from the motion along the surface normal and leaves the parallel momentum unchanged. An atom escapes if the energy of its normal motion exceeds u.

The symbol w is the kinetic energy of a sputtered atom after escape, so w + u is its energy inside the target. Averaging over directions gives the escape factor (1 − u/(w + u))/4 for the outward current. The fraction of sputtered atoms with energies below w is (w/(w + u))². Both u and w are positive.
-/

open Real

namespace EnergyDistributionOfAtomsSputteredThrough

/-- The energy dependence 1/(w + u)² inside the target, multiplied by the escape factor (1 − u/(w + u))/4, equals w/(4(w + u)³) in terms of the energy w after escape. -/
theorem inside_spectrum_mul_escape_factor_eq (u w : ℝ) (hu : 0 < u) (hw : 0 < w) :
    (1 - u / (w + u)) / (4 * (w + u) ^ 2) = w / (4 * (w + u) ^ 3) := by
  field_simp
  ring

/-- The derivative of the fraction (w/(w + u))² with respect to the emission energy w is the energy distribution 2uw/(w + u)³. -/
theorem deriv_fraction_below_energy_eq (u w : ℝ) (hu : 0 < u) (hw : 0 < w) :
    deriv (fun w ↦ (w / (w + u)) ^ 2) w = 2 * u * w / (w + u) ^ 3 := by
  have hder : HasDerivAt (fun w ↦ (w / (w + u)) ^ 2) _ w :=
    ((hasDerivAt_id' _).fun_div ((hasDerivAt_id' _).add_const u) (by positivity)).fun_pow 2
  rw [hder.deriv]
  grind

end EnergyDistributionOfAtomsSputteredThrough
